import Mathlib

/-!
# Nitrogen balance and gas uptake in reactive sputtering of hafnium

A hafnium target is sputtered by argon ions in a gas containing N₂. All sputtered material spreads evenly over a collector and stays there. N₂ reacts only with metallic surface, each molecule nitriding two sites; its flux F and reaction probability α are the same at target and collector. Material landing on the collector makes the site it hits metallic or nitrided, according to its own kind.

a is the collector area divided by the target area. Ym is the number of Hf atoms sputtered per ion from metallic target surface, Yc the number of HfN units per ion from nitrided surface. th is the nitrided fraction of the target, u its nitrided area divided by its metallic area, and cov the metallic fraction of the collector. g is 2αF/j, with j the ion flux at the target. q is the number of nitrogen atoms the collector takes from the gas per ion.
-/

open Real

namespace NitrogenBalanceAndGasUptakeIn

/-- For g = Yc·u and the nitrided target fraction u/(1 + u), nitriding of the target by the gas balances the removal of nitride by sputtering. -/
theorem target_nitriding_balances_sputtering (u Yc g th : ℝ) (hu : 0 < u) (hYc : 0 < Yc) (eg : g = Yc * u) (eth : th = u / (1 + u)) :
    g * (1 - th) = Yc * th := by
  subst eth eg
  field_simp
  ring

/-- With the stated metallic fraction cov, the nitriding of collector sites by gas and by arriving HfN balances the covering of nitrided sites by arriving hafnium atoms. -/
theorem collector_nitriding_balances_metal_deposition (u a Ym Yc cov g th : ℝ) (hu : 0 < u) (ha : 0 < a) (hYm : 0 < Ym) (hYc : 0 < Yc)
    (ecov : cov = Ym / (Ym + Yc * u * (a * (1 + u) + 1))) (eg : g = Yc * u)
    (eth : th = u / (1 + u)) :
    (a * g + Yc * th) * cov = Ym * (1 - th) * (1 - cov) := by
  subst eth eg ecov
  field_simp
  ring

/-- The number of nitrogen atoms the collector takes from the gas per ion is a·Ym·Yc divided by (a + 1)·Yc + Ym/u + a·Yc·u. -/
theorem collector_gas_uptake_in_terms_of_target_area_ratio (u a Ym Yc cov g q : ℝ) (hu : 0 < u) (ha : 0 < a) (hYm : 0 < Ym) (hYc : 0 < Yc)
    (ecov : cov = Ym / (Ym + Yc * u * (a * (1 + u) + 1))) (eg : g = Yc * u)
    (eq : q = a * g * cov) :
    q = a * Ym * Yc / ((a + 1) * Yc + Ym / u + a * Yc * u) := by
  subst eq eg ecov
  field_simp
  ring

end NitrogenBalanceAndGasUptakeIn
